import Mathlib

/-!
# Edge energy of an MoS₂ ribbon and its dependence on chemical potential

A ribbon or slab of a compound A_xB_y (for MoS₂: A = Mo, B = S, x = 1, y = 2) is in equilibrium with the extended compound, of free energy gc per formula unit. It has atom counts nA and nB, free energy Gr and total edge length (or surface area) L, all independent of mu, the chemical potential per B atom. Equilibrium fixes A's chemical potential at μA = (gc−y·mu)/x. The mean edge (or surface) energy is (Gr−nA·μA−nB·mu)/L.

The elemental phases have free energies gA and gB per atom; dG = gc−x·gA−y·gB is the formation free energy, negative for a stable compound. Element A precipitates at mu = (gc−x·gA)/y (A limit), element B at mu = gB (B limit).

For an MoS₂ ribbon, Nn counts Mo atoms, nu = nB−2·nA is the sulfur excess, Ee = Gr−Nn·gc is assumed independent of Nn, and lamN is the mean edge energy.
-/

open Real

namespace EdgeEnergyOfAnMosRibbon

/-- The derivative of the mean edge (or surface) energy with respect to the chemical potential mu of B is minus the excess of B atoms, nB − y·nA/x, divided by L. -/
theorem edge_energy_slope_eq_neg_excess_div_length (x y nA nB L Gr gc mu : ℝ) (hx : 0 < x) (hy : 0 < y) (hnA : 0 < nA) (hnB : 0 < nB)
    (hL : 0 < L) :
    deriv (fun mu ↦ (Gr - nA * (gc - y * mu) / x - nB * mu) / L) mu = (-(nB - y * nA / x)) / L := by
  have hder : HasDerivAt (fun mu ↦ (Gr - nA * (gc - y * mu) / x - nB * mu) / L) _ mu :=
    (((((((hasDerivAt_id' _).const_mul y).const_sub gc).const_mul nA).div_const x).const_sub Gr).fun_sub ((hasDerivAt_id' _).const_mul nB)).div_const L
  rw [hder.deriv]
  ring

/-- An MoS₂ ribbon with Nn Mo atoms, 2·Nn + nu S atoms and free energy Nn·gc + Ee has mean edge energy (Ee − nu·mu)/L, in which Nn does not appear. -/
theorem mos2_ribbon_width_cancels_from_edge_energy (L Nn gc mu Ee nu lamN : ℝ) (hL : 0 < L) (hNn : 0 < Nn)
    (elamN : lamN = (Nn * gc + Ee - Nn * (gc - 2 * mu) - (2 * Nn + nu) * mu) / L) :
    lamN = (Ee - nu * mu) / L := by
  subst elamN
  ring

end EdgeEnergyOfAnMosRibbon
